import Mathlib

/-!
# Heat flow from a line-heated film into an insulating layer

A thin film with sheet conductance G (conductivity times thickness), heated by a line source of power P′ per length at x = 0, lies on an insulator of conductivity ks and thickness ts above an isothermal substrate. Conduction is steady, with no interface resistance or loss from the top. Depth z runs from 0 at the film to ts at the substrate; q is the Fourier wavenumber along x. Laplace's equation gives the insulator's temperature rise as the film's transformed rise times sinh(q(ts − z))/sinh(q·ts). The film's heat balance then makes that transformed rise P′/(Gq² + ks·q·coth(q·ts)), whose integral over q > 0, divided by π, is the peak rise. Ls = √(G·ts/ks) is the healing length in the thin-insulator approximation, so G = ks·Ls²/ts, and u = q·ts is the dimensionless wavenumber.
-/

open Real

namespace HeatFlowFromALineHeated

/-- For positive q, ks and ts, the downward Fourier heat flux of the profile sinh(q(ts − z))/sinh(q·ts), that is −ks times its z-derivative, equals ks·q·coth(q·ts) at the film, z = 0. -/
theorem heat_flux_into_insulator_per_film_temperature (q ks ts : ℝ) (hq : 0 < q) (hks : 0 < ks) (hts : 0 < ts) :
    (-ks) * deriv (fun z ↦ sinh (q * (ts - z)) / sinh (q * ts)) 0 = ks * q / tanh (q * ts) := by
  have hder : HasDerivAt (fun z ↦ sinh (q * (ts - z)) / sinh (q * ts)) _ 0 :=
    (((hasDerivAt_id' _).const_sub ts).const_mul q).sinh.div_const (sinh (q * ts))
  rw [hder.deriv]
  simp only [Real.sinh_eq, Real.cosh_eq, Real.tanh_eq_sinh_div_cosh]
  field_simp
  ring

/-- For positive u, ks, ts and Ls, the peak-rise integrand 1/(Gq² + ks·q·coth(q·ts)), taken at G = ks·Ls²/ts and q = u/ts and multiplied by dq/du = 1/ts, equals 1/(ks·((Ls/ts)²·u² + u·coth u)). -/
theorem peak_rise_integrand_in_dimensionless_wavenumber (u ks ts Ls : ℝ) (hu : 0 < u) (hks : 0 < ks) (hts : 0 < ts) (hLs : 0 < Ls) :
    1 / ts / (ks * Ls ^ 2 / ts * (u / ts) ^ 2 + ks * (u / ts) / tanh u) = 1 / (ks * ((Ls / ts) ^ 2 * u ^ 2 + u / tanh u)) := by
  field_simp

end HeatFlowFromALineHeated
